import Mathlib

/-!
# Tunnelling current and junction field in the erase of a vertical NAND string

A vertical NAND string of N cells, each with capacitance C to a grounded word line, is erased by charging its floating body through one junction. The drain voltage rises at rate s, and the select gate stays a constant voltage U below it. Band-to-band tunnelling supplies the current I(x) = a·x²·exp(−b/x), where x is the junction field, a the current prefactor and b the tunnelling field constant. The field is x = (U + kk·D)/ll, where D is the drain potential minus the uniform body potential, kk a coupling factor and ll an effective length. Charge balance gives dx/dt = (kk·s/ll)·(1 − I(x)/(N·C·s)). The quasi-steady field f is constant in time and satisfies I(f) = N·C·s, so the current ratio equals I(x)/I(f), in which a cancels. The theorems differentiate with respect to x, and their variables are positive.
-/

open Real

namespace TunnellingCurrentAndJunctionFieldIn

/-- The derivative of the tunnelling current with respect to the junction field x is a·(2x + b)·exp(−b/x). -/
theorem tunnelling_current_field_derivative (x a b : ℝ) (hx : 0 < x) (ha : 0 < a) (hb : 0 < b) :
    deriv (fun x ↦ a * x ^ 2 * exp ((-b) / x)) x = a * (2 * x + b) * exp ((-b) / x) := by
  have hder : HasDerivAt (fun x ↦ a * x ^ 2 * exp ((-b) / x)) _ x :=
    (((hasDerivAt_id' _).fun_pow 2).const_mul a).fun_mul ((hasDerivAt_const _ (-b)).fun_div (hasDerivAt_id' _) (by positivity)).exp
  rw [hder.deriv]
  field_simp
  ring

/-- The logarithmic slope of the tunnelling current with respect to the junction field, x·d(ln I)/dx, equals 2 + b/x. -/
theorem tunnelling_current_logarithmic_slope (x a b : ℝ) (hx : 0 < x) (ha : 0 < a) (hb : 0 < b) :
    x * deriv (fun x ↦ log (a * x ^ 2 * exp ((-b) / x))) x = 2 + b / x := by
  have hder : HasDerivAt (fun x ↦ log (a * x ^ 2 * exp ((-b) / x))) _ x :=
    ((((hasDerivAt_id' _).fun_pow 2).const_mul a).fun_mul ((hasDerivAt_const _ (-b)).fun_div (hasDerivAt_id' _) (by positivity)).exp).log (by positivity)
  rw [hder.deriv]
  field_simp
  ring

/-- At the quasi-steady field x = f, the field's rate of change (kk·s/ll)·(1 − I(x)/I(f)) has the derivative −2·kk·s·(1 + b/(2f))/(ll·f) with respect to x. -/
theorem field_rate_slope_at_quasi_steady_field (b f s kk ll : ℝ) (hb : 0 < b) (hf : 0 < f) (hs : 0 < s) (hkk : 0 < kk) (hll : 0 < ll) :
    deriv (fun x ↦ kk * s / ll * (1 - x ^ 2 * exp ((-b) / x) / (f ^ 2 * exp ((-b) / f)))) f = (-2) * kk * s * (1 + b / (2 * f)) / (ll * f) := by
  have hder : HasDerivAt (fun x ↦ kk * s / ll * (1 - x ^ 2 * exp ((-b) / x) / (f ^ 2 * exp ((-b) / f)))) _ f :=
    (((((hasDerivAt_id' _).fun_pow 2).fun_mul ((hasDerivAt_const _ (-b)).fun_div (hasDerivAt_id' _) (by positivity)).exp).div_const (f ^ 2 * exp ((-b) / f))).const_sub 1).const_mul (kk * s / ll)
  rw [hder.deriv]
  field_simp
  ring

end TunnellingCurrentAndJunctionFieldIn
